import Mathlib

/-!
# Apparent current exponent of electromigration lifetime near the Blech threshold

An Al(Cu) segment between two tungsten vias, which pass none of its metal atoms, carries a current density of magnitude j. A stress-free void spans the cathode end, and the anode end yields at the compressive stress s0. The material properties and the temperature are uniform and independent of j. Above the threshold current density w·s0/(q·ell), the void grows at a constant rate once the stress profile is steady. The lifetime is counted from then until the void has lengthened by g.

Here q is the electron-wind force on an atom divided by j (effective charge number times elementary charge times resistivity), w the atomic volume, ell the segment length, kt the Boltzmann constant times temperature, and dd the effective atomic diffusivity. The symbol u is the natural logarithm of j divided by the threshold. The local current exponent is minus the slope of log lifetime against log j.
-/

open Real

namespace ApparentCurrentExponentOfElectromigrationLifetime

/-- For the lifetime g·kt/(dd·(q·j − w·s0/ell)), the local current exponent equals j divided by the excess of j over the threshold w·s0/(q·ell). -/
theorem local_current_exponent_of_void_growth_lifetime (j q w s0 ell g kt dd : ℝ) (hj : 0 < j) (hq : 0 < q) (hw : 0 < w) (hs0 : 0 < s0)
    (hell : 0 < ell) (hg : 0 < g) (hkt : 0 < kt) (hdd : 0 < dd)
    (hne : dd * (q * j - w * s0 / ell) ≠ 0) (hne1 : j - w * s0 / (q * ell) ≠ 0) :
    (-j) * deriv (fun j ↦ log (g * kt / (dd * (q * j - w * s0 / ell)))) j = j / (j - w * s0 / (q * ell)) := by
  have hder : HasDerivAt (fun j ↦ log (g * kt / (dd * (q * j - w * s0 / ell)))) _ j :=
    ((hasDerivAt_const _ (g * kt)).fun_div ((((hasDerivAt_id' _).const_mul q).sub_const (w * s0 / ell)).const_mul dd) hne).log (by positivity)
  rw [hder.deriv]
  field_simp
  ring

/-- The local exponent n = 1/(1 − exp(−u)) has the derivative −n·(n − 1) with respect to u, for u > 0. -/
theorem deriv_local_exponent_wrt_log_current (u : ℝ) (hu : 0 < u) (hne : 1 - exp (-u) ≠ 0) :
    deriv (fun u ↦ 1 / (1 - exp (-u))) u = (-(1 / (1 - exp (-u)))) * (1 / (1 - exp (-u)) - 1) := by
  have hder : HasDerivAt (fun u ↦ 1 / (1 - exp (-u))) _ u :=
    (hasDerivAt_const _ 1).fun_div ((hasDerivAt_id' _).fun_neg.exp.const_sub 1) hne
  rw [hder.deriv]
  field_simp
  ring

end ApparentCurrentExponentOfElectromigrationLifetime
